import Mathlib

/-!
# Kondo temperature of a germanium hole dot: exponent and three-point parabola

A germanium hole dot is described by the spin-1/2 Anderson model: level E₀, charging energy Us, tunnelling amplitude vv, flat band of density rho per spin, full level width Gs = 2π·rho·vv². The charge excitation energies are Ea = −E₀ and Eb = E₀+Us, both positive; xs = E₀+Us/2 is the detuning from mid-valley, linear in gate voltage. The dimensionless Schrieffer–Wolff exchange coupling is g = 2·rho·vv²·(1/Ea + 1/Eb), and the Kondo temperature is taken as T_K ∝ √(Gs·Us)·exp(−1/g).

The values of ln(T_K/kelvin) at three equally spaced, increasing gate voltages are ya, yb, yc, with errors δya, δyb, δyc; ts is a gate voltage's offset from the middle one, in units of the spacing. The parabola in ts through these values has slope d = (yc−ya)/2 at ts = 0 and second derivative q = ya−2·yb+yc.
-/

open Real

namespace KondoTemperatureOfAGermaniumHole

/-- The exchange coupling 2·rho·vv²·(1/Ea + 1/Eb) equals the level width 2π·rho·vv² times the charging energy Ea + Eb, divided by π·Ea·Eb. -/
theorem exchange_coupling_in_terms_of_width_and_charging_energy (rho vv Ea Eb : ℝ) (hrho : 0 < rho) (hvv : 0 < vv) (hEa : 0 < Ea) (hEb : 0 < Eb) :
    2 * rho * vv ^ 2 * (1 / Ea + 1 / Eb) = 2 * π * rho * vv ^ 2 * (Ea + Eb) / (π * Ea * Eb) := by
  field_simp
  ring

/-- For g = (Gs/π)·(1/Ea + 1/Eb), the Kondo exponent −1/g equals π·E₀·(E₀ + Us)/(Gs·Us), where E₀ = −Ea and Us = Ea + Eb. -/
theorem kondo_exponent_in_terms_of_level_position (Ea Eb Gs : ℝ) (hEa : 0 < Ea) (hEb : 0 < Eb) (hGs : 0 < Gs) :
    (-1) / (Gs / π * (1 / Ea + 1 / Eb)) = π * (-Ea) * ((-Ea) + (Ea + Eb)) / (Gs * (Ea + Eb)) := by
  field_simp
  ring

/-- With E₀ = xs − Us/2, the Kondo exponent π·E₀·(E₀ + Us)/(Gs·Us) equals the quadratic term π·xs²/(Gs·Us) minus the constant π·Us/(4·Gs). -/
theorem kondo_exponent_quadratic_in_detuning (Us Gs xs : ℝ) (hUs : 0 < Us) (hGs : 0 < Gs) :
    π * (xs - Us / 2) * (xs + Us / 2) / (Gs * Us) = π * xs ^ 2 / (Gs * Us) - π * Us / (4 * Gs) := by
  field_simp
  ring

/-- At any offset ts, the parabola yb + d·ts + q·ts²/2 equals the sum of ya, yb and yc with the interpolation weights ts·(ts − 1)/2, 1 − ts² and ts·(ts + 1)/2, respectively. -/
theorem parabola_as_weighted_sum_of_log_temperatures (ts ya yb yc : ℝ) :
    yb + (yc - ya) / 2 * ts + (ya - 2 * yb + yc) * ts ^ 2 / 2 = ts * (ts - 1) / 2 * ya + (1 - ts ^ 2) * yb + ts * (ts + 1) / 2 * yc := by
  ring

/-- At any offset ts, the squares of ts − 1/2, −2·ts and ts + 1/2 sum to 1/2 + 6·ts². These are the coefficients of δya, δyb and δyc in the error of the parabola's slope d + q·ts at fixed ts. -/
theorem sum_of_squared_error_coefficients_of_parabola_slope (ts : ℝ) :
    (ts - 1 / 2) ^ 2 + (2 * ts) ^ 2 + (ts + 1 / 2) ^ 2 = 1 / 2 + 6 * ts ^ 2 := by
  ring

end KondoTemperatureOfAGermaniumHole
